import Mathlib

/-!
# Die on a base plate: the error product ε(1 − ε) of balanced thermal reduction

Power heats a die of heat capacity C₁, joined through thermal resistance R₁ to a plate of capacity C₂, joined through R₂ to the coolant; R = R₁ + R₂. Balanced truncation of this linear network to one state underestimates the die's steady temperature rise by the fraction ε. The Gramian's determinant gives the error product D = ε(1 − ε) = q(1 − q)³/(1 − q + cc)², where q = R₁/R is the resistance ratio and cc = C₁/C₂ the capacity ratio. This formula is taken as given; the theorems rewrite and differentiate it.

The abbreviation g is 1 + cc/(1 − q), z = 1/cc = C₂/C₁ is the inverse capacity ratio, and t = 1 − q = R₂/R is the plate-to-coolant share of the resistance. Dq, Dz and Du denote D written in (q, cc), (q, z) and (t, cc), respectively.
-/

open Real

namespace DieOnABasePlateThe

/-- For positive q and cc and nonzero denominators, the error product q(1 − q)³/(1 − q + cc)² equals q(1 − q)/g², with g = 1 + cc/(1 − q). -/
theorem error_product_in_terms_of_g (q cc Dq g : ℝ) (hq : 0 < q) (hcc : 0 < cc) (hne : (1 - q + cc) ^ 2 ≠ 0)
    (hne1 : 1 - q ≠ 0) (hne2 : g ^ 2 ≠ 0) (eDq : Dq = q * (1 - q) ^ 3 / (1 - q + cc) ^ 2)
    (eg : g = 1 + cc / (1 - q)) :
    Dq = q * (1 - q) / g ^ 2 := by
  subst eg eDq
  field_simp

/-- At fixed resistance ratio q > 0 with q ≠ 1, the derivative of the error product with respect to the capacity ratio cc is −2q at cc = 0. -/
theorem error_product_slope_at_zero_capacity_ratio (q : ℝ) (hq : 0 < q) (hne : (1 - q + 0) ^ 2 ≠ 0) :
    deriv (fun cc ↦ q * (1 - q) ^ 3 / (1 - q + cc) ^ 2) 0 = (-2) * q := by
  have hder : HasDerivAt (fun cc ↦ q * (1 - q) ^ 3 / (1 - q + cc) ^ 2) _ 0 :=
    (hasDerivAt_const _ (q * (1 - q) ^ 3)).fun_div (((hasDerivAt_id' _).const_add (1 - q)).fun_pow 2) (by positivity)
  rw [hder.deriv]
  grind

/-- For positive q and z and nonzero denominators, the error product at capacity ratio cc = 1/z equals q(1 − q)³z²/((1 − q)z + 1)². -/
theorem error_product_in_inverse_capacity_ratio (q z Dz : ℝ) (hq : 0 < q) (hz : 0 < z) (hne : ((1 - q) * z + 1) ^ 2 ≠ 0)
    (hne1 : (1 - q + 1 / z) ^ 2 ≠ 0)
    (eDz : Dz = q * (1 - q) ^ 3 * z ^ 2 / ((1 - q) * z + 1) ^ 2) :
    q * (1 - q) ^ 3 / (1 - q + 1 / z) ^ 2 = Dz := by
  subst eDz
  field_simp

/-- For positive t and cc, the error product at resistance ratio q = 1 − t equals (1 − t)t³/(t + cc)². -/
theorem error_product_in_cooling_resistance_share (t cc Du : ℝ) (ht : 0 < t) (hcc : 0 < cc) (hne : (1 - (1 - t) + cc) ^ 2 ≠ 0)
    (eDu : Du = (1 - t) * t ^ 3 / (t + cc) ^ 2) :
    (1 - t) * (1 - (1 - t)) ^ 3 / (1 - (1 - t) + cc) ^ 2 = Du := by
  subst eDu
  ring

end DieOnABasePlateThe
